import Mathlib

/-!
# Elastic energies of precipitate plates normal and parallel to a load

A two-phase metal pillar carries a constant axial stress s, positive in tension, and its lateral faces are free of load. Thin, flat, coherent precipitate plates lie in the matrix, either normal or parallel to the load axis. They are dilute, so the matrix keeps the strains it has without plates. Both phases are isotropic and linearly elastic with the same Poisson ratio v. Y is Young's modulus of the matrix and Yp = (1 + q)·Y that of the precipitate, so q is the relative modulus difference. The misfit d is the stress-free linear strain of the precipitate relative to the matrix, equal in all directions. sNs is the in-plane stress in a plate normal to the load. gNs and gPs are the energy changes per plate volume, including the work of the load, when a plate normal or parallel to the load replaces matrix.
-/

open Real

namespace ElasticEnergiesOfPrecipitatePlatesNormal

/-- With the in-plane stress sNs, the total in-plane strain of a plate normal to the load equals the lateral strain −v·s/Y of the matrix. -/
theorem normal_plate_in_plane_strain_eq_matrix_strain (Y v q d s Yp sNs : ℝ) (hY : 0 < Y) (hv : 0 < v) (hne : 1 - v ≠ 0) (hne1 : Yp ≠ 0)
    (eYp : Yp = (1 + q) * Y) (esNs : sNs = (-(q * v * s + Yp * d)) / (1 - v)) :
    d + ((1 - v) * sNs - v * s) / Yp = (-v) * s / Y := by
  subst esNs eYp
  grind

/-- For a plate normal to the load, the stored energy density minus s times the axial strain, plus s²/(2Y), equals the closed form of gNs. -/
theorem normal_plate_energy_change_eq_closed_form (Y v q d s Yp sNs gNs : ℝ) (hY : 0 < Y) (hv : 0 < v) (hne : 1 - v ≠ 0) (hne1 : Yp ≠ 0)
    (hne2 : 2 * Yp ≠ 0) (eYp : Yp = (1 + q) * Y)
    (esNs : sNs = (-(q * v * s + Yp * d)) / (1 - v))
    (egNs : gNs = (1 - v) * sNs ^ 2 / Yp - s * d + s ^ 2 / (2 * Y) - s ^ 2 / (2 * Yp)) :
    (s ^ 2 + 2 * (1 - v) * sNs ^ 2 - 4 * v * s * sNs) / (2 * Yp) - s * (d + (s - 2 * v * sNs) / Yp) + s ^ 2 / (2 * Y) = gNs := by
  subst egNs esNs eYp
  field_simp
  ring

/-- Given the closed forms of gNs and gPs, their difference is a term proportional to s·d·q minus a term proportional to q²·s². The terms in d² alone cancel. -/
theorem normal_minus_parallel_plate_energy_difference (Y v q d s Yp sNs gNs gPs : ℝ) (hY : 0 < Y) (hv : 0 < v) (hne : 1 - v ≠ 0)
    (hne1 : Yp ≠ 0) (hne2 : 2 * Yp ≠ 0) (hne3 : 2 * (1 - v) * Yp ≠ 0)
    (eYp : Yp = (1 + q) * Y) (esNs : sNs = (-(q * v * s + Yp * d)) / (1 - v))
    (egNs : gNs = (1 - v) * sNs ^ 2 / Yp - s * d + s ^ 2 / (2 * Y) - s ^ 2 / (2 * Yp))
    (egPs : gPs = Yp * d ^ 2 / (1 - v) - (1 + q) * s * d + q * s ^ 2 / (2 * Y)) :
    gNs - gPs = s * d * q * (1 + v) / (1 - v) - q ^ 2 * s ^ 2 * (1 + v) * (1 - 2 * v) / (2 * (1 - v) * Yp) := by
  subst egPs egNs esNs eYp
  grind

end ElasticEnergiesOfPrecipitatePlatesNormal
